import Mathlib

/-!
# One-pass zone melting: solute profile and inferred zone length

A molten zone of length ls passes once along an aluminium bar with uniform titanium concentration cs, starting at x = 0. The liquid is fully mixed, nothing diffuses in the solid, solid and liquid have equal density, and ls, the cross-section and the distribution coefficient ks (concentration in the freezing solid over that in the liquid) are constant. prof is the concentration in the solid at distance x from the start, before the last zone length.

For inferring the zone length from measurements, p0 is the concentration before the pass, and p1 and p2 are those after it at x = 0 and at x = d. With qs = ln[(p1 − p0)/(p2 − p0)], the zone length is p1·d/(p0·qs).
-/

open Real

namespace OnePassZoneMeltingSoluteProfile

/-- The one-pass profile cs·[1 − (1 − ks)·exp(−ks·x/ls)] satisfies the solute balance of the zone: its slope at x is ks/ls times the difference between the initial concentration cs and the concentration prof in the solid there. -/
theorem one_pass_profile_satisfies_solute_balance (x ks ls cs prof : ℝ) (hx : 0 < x) (hks : 0 < ks) (hls : 0 < ls) (hcs : 0 < cs)
    (eprof : prof = cs * (1 - (1 - ks) * exp ((-ks) * x / ls))) :
    deriv (fun x ↦ cs * (1 - (1 - ks) * exp ((-ks) * x / ls))) x = ks / ls * (cs - prof) := by
  subst eprof
  have hder : HasDerivAt (fun x ↦ cs * (1 - (1 - ks) * exp ((-ks) * x / ls))) _ x :=
    (((((hasDerivAt_id' _).const_mul (-ks)).div_const ls).exp.const_mul (1 - ks)).const_sub 1).const_mul cs
  rw [hder.deriv]
  ring

/-- At x = 0 the one-pass profile has the value ks·cs, the distribution coefficient times the initial concentration. -/
theorem one_pass_profile_at_start (ks ls cs : ℝ) (hks : 0 < ks) (hls : 0 < ls) (hcs : 0 < cs) :
    cs * (1 - (1 - ks) * exp ((-ks) * 0 / ls)) = ks * cs := by
  simp
  ring

/-- The logarithm of the inferred zone length in units of d, ln[p1/(p0·qs)], has the derivative −1/p0 − [1/(p2 − p0) − 1/(p1 − p0)]/qs with respect to the initial concentration p0, with p1 and p2 held fixed and qs varying with p0. -/
theorem deriv_log_zone_length_wrt_initial_concentration (p0 p1 p2 qs : ℝ) (hp0 : 0 < p0) (hp1 : 0 < p1) (hp2 : 0 < p2) (hne : p2 - p0 ≠ 0)
    (hne1 : p0 * log ((p1 - p0) / (p2 - p0)) ≠ 0) (hne2 : qs ≠ 0) (hne3 : p1 - p0 ≠ 0)
    (eqs : qs = log ((p1 - p0) / (p2 - p0))) :
    deriv (fun p0 ↦ log (p1 / (p0 * log ((p1 - p0) / (p2 - p0))))) p0 = (-1) / p0 - (1 / (p2 - p0) - 1 / (p1 - p0)) / qs := by
  subst eqs
  have hder : HasDerivAt (fun p0 ↦ log (p1 / (p0 * log ((p1 - p0) / (p2 - p0))))) _ p0 :=
    ((hasDerivAt_const _ p1).fun_div ((hasDerivAt_id' _).fun_mul ((((hasDerivAt_id' _).const_sub p1).fun_div ((hasDerivAt_id' _).const_sub p2) hne).log (by positivity))) hne1).log (by positivity)
  rw [hder.deriv]
  field_simp
  ring

end OnePassZoneMeltingSoluteProfile
